import Mathlib

/-!
# Work terms and the barrier of bimolecular electron transfer

In solution, an acceptor with charge number z1 takes one electron from a donor with charge number z2. The work of bringing the two together from far apart is wr for the reactants and wp for the products. The standard free energy of the reaction, g, refers to separated reactants and products.

At contact, the free energies of the two electronic states are taken as parabolas of equal curvature along a dimensionless coordinate x. Measured from separated reactants, they are wr + L·x² for the reactant state and g + wp + L·(1 − x)² for the product state, where L > 0 is the reorganisation energy. The curves cross at x = xs, and Gs is the free energy of the crossing point above separated reactants, which is the barrier of the forward reaction.
-/

open Real

namespace WorkTermsAndTheBarrierOf

/-- When one electron passes from the donor to the acceptor, the product of their charge numbers changes by z1 − z2 − 1. -/
theorem charge_product_change_on_electron_transfer (z1 z2 : ℝ) :
    (z1 - 1) * (z2 + 1) - z1 * z2 = z1 - z2 - 1 := by
  ring

/-- The barrier Gs equals the free energy of the product state at the coordinate xs. -/
theorem barrier_eq_product_curve_at_crossing (L g wr wp Gs xs : ℝ) (hL : 0 < L) (eGs : Gs = wr + L / 4 * (1 + (g + wp - wr) / L) ^ 2)
    (exs : xs = (1 + (g + wp - wr) / L) / 2) :
    Gs = g + wp + L * (1 - xs) ^ 2 := by
  subst exs eGs
  field_simp
  ring

/-- The derivative of the barrier with respect to the product work wp, at fixed wr, g and L, is xs. -/
theorem deriv_barrier_product_work (L g wr wp xs : ℝ) (hL : 0 < L) (exs : xs = (1 + (g + wp - wr) / L) / 2) :
    deriv (fun wp ↦ wr + L / 4 * (1 + (g + wp - wr) / L) ^ 2) wp = xs := by
  subst exs
  have hder : HasDerivAt (fun wp ↦ wr + L / 4 * (1 + (g + wp - wr) / L) ^ 2) _ wp :=
    (((((((hasDerivAt_id' _).const_add g).sub_const wr).div_const L).const_add 1).fun_pow 2).const_mul (L / 4)).const_add wr
  rw [hder.deriv]
  grind

/-- The derivative of the barrier with respect to the reactant work wr, at fixed wp, g and L, is 1 − xs. -/
theorem deriv_barrier_reactant_work (L g wr wp xs : ℝ) (hL : 0 < L) (exs : xs = (1 + (g + wp - wr) / L) / 2) :
    deriv (fun wr ↦ wr + L / 4 * (1 + (g + wp - wr) / L) ^ 2) wr = 1 - xs := by
  subst exs
  have hder : HasDerivAt (fun wr ↦ wr + L / 4 * (1 + (g + wp - wr) / L) ^ 2) _ wr :=
    (hasDerivAt_id' _).fun_add ((((((hasDerivAt_id' _).const_sub (g + wp)).div_const L).const_add 1).fun_pow 2).const_mul (L / 4))
  rw [hder.deriv]
  grind

/-- The forward barrier, measured from separated reactants, minus the reverse barrier, measured from separated products, equals the standard free energy g of the reaction. -/
theorem forward_sub_reverse_barrier_eq_standard_free_energy (L g wr wp Gs : ℝ) (hL : 0 < L) (eGs : Gs = wr + L / 4 * (1 + (g + wp - wr) / L) ^ 2) :
    Gs - (wp + L / 4 * (1 - (g + wp - wr) / L) ^ 2) = g := by
  subst eGs
  field_simp
  ring

end WorkTermsAndTheBarrierOf
